import Mathlib

/-!
# Thermal conductivity ceiling of a porous oxide from its permittivity

A thick, statistically isotropic porous oxide layer has evacuated pores that carry no heat. Its static permittivity and its thermal conductivity (Fourier's law) are both described by one non-negative measure on [0, 1], set by the pore geometry. The measure's weight at 0 is the layer's thermal conductivity divided by that of the dense oxide. Test functions equal to 1 at position 0 serve to bound this weight.

x is a position in the measure, and y is the position where a test function vanishes. tt = 1/(ε_s − 1), with ε_s the relative permittivity of the dense oxide. In a measure with two point weights, A is the weight at 0 and b the weight at y. p is the porosity, and yh = (2 + p)/3 is the zero of the test function used when the layer's permittivity is not known.
-/

open Real

namespace ThermalConductivityCeilingOfAPorous

/-- The test function tt(x − y)²/(y²(tt + x)) is a combination of x, a constant and 1/(tt + x). -/
theorem permittivity_test_function_decomposition (y x tt : ℝ) (hy : 0 < y) (hx : 0 < x) (htt : 0 < tt) :
    tt * (x - y) ^ 2 / (y ^ 2 * (tt + x)) = tt / y ^ 2 * (x - (2 * y + tt) + (y + tt) ^ 2 / (tt + x)) := by
  field_simp
  ring

/-- For a measure with weight A at 0 and weight b at y, the integral of the decomposed permittivity test function equals A. -/
theorem two_pole_test_integral_eq_weight_at_zero (A b y tt : ℝ) (hA : 0 < A) (hb : 0 < b) (hy : 0 < y) (htt : 0 < tt) :
    tt / y ^ 2 * (b * y - (2 * y + tt) * (A + b) + (y + tt) ^ 2 * (A / tt + b / (tt + y))) = A := by
  field_simp
  ring

/-- The function (x − y)²/(1 − x), which is the test function for unknown permittivity up to the factor 1/y², is a combination of x, a constant and 1/(1 − x). -/
theorem porosity_test_function_decomposition (y x : ℝ) (hy : 0 < y) (hx : 0 < x) (hne : 1 - x ≠ 0) :
    (x - y) ^ 2 / (1 - x) = (-x) + 2 * y - 1 + (1 - y) ^ 2 / (1 - x) := by
  field_simp
  ring

/-- With total weight 1 − p, first moment p(1 − p)/3 and the integral of 1/(1 − x) set to its upper limit 1, the integrated test function with its zero at yh equals the Hashin–Shtrikman expression 2(1 − p)/(2 + p). -/
theorem test_integral_limit_eq_hashin_shtrikman (p yh : ℝ) (hp : 0 < p) (eyh : yh = (2 + p) / 3) :
    ((-p) * (1 - p) / 3 + (2 * yh - 1) * (1 - p) + (1 - yh) ^ 2) / yh ^ 2 = 2 * (1 - p) / (2 + p) := by
  subst eyh
  field_simp
  ring

end ThermalConductivityCeilingOfAPorous
